import Mathlib

/-!
# Vacancies and self-interstitials in a crystal growing from the melt

A crystal grows from its melt in a steady state that depends only on z, the distance from the interface into the crystal. The temperature Tz at z is assumed to follow 1/Tz = 1/Tm + g·z/Tm², where Tm is the interface temperature and g a positive constant.

Vacancies and self-interstitials have the formation energies EV and EI. Fast recombination keeps the product of their concentrations at its equilibrium value, which is the interface value times exp(−expo); kb is the Boltzmann constant.

Both species are carried along by the crystal and diffuse with the constant coefficients DV and DI. Their concentrations are CV and CI at the interface, and nV and nI at z. In the critical case both decay as exp(−q·z), and the crystal moves away from the interface at the speed vc = q·(DI·CI − DV·CV)/(CV − CI).
-/

open Real

namespace VacanciesAndSelfInterstitialsInA

/-- For the assumed temperature profile, the derivative of the temperature with respect to z at the interface is −g. -/
theorem temperature_slope_at_interface (g Tm : ℝ) (hg : 0 < g) (hTm : 0 < Tm) (hne : 1 / Tm + g * 0 / Tm ^ 2 ≠ 0) :
    deriv (fun z ↦ 1 / (1 / Tm + g * z / Tm ^ 2)) 0 = -g := by
  have hder : HasDerivAt (fun z ↦ 1 / (1 / Tm + g * z / Tm ^ 2)) _ 0 :=
    (hasDerivAt_const _ 1).fun_div ((((hasDerivAt_id' _).const_mul g).div_const (Tm ^ 2)).const_add (1 / Tm)) (by positivity)
  rw [hder.deriv]
  field_simp
  ring

/-- With the assumed temperature profile, the Arrhenius exponent expo of the equilibrium product is proportional to the depth z, with the coefficient (EV + EI)·g/(kb·Tm²). -/
theorem equilibrium_product_exponent_linear_in_depth (z g kb Tm EV EI Tz expo : ℝ) (hz : 0 < z) (hg : 0 < g) (hkb : 0 < kb) (hTm : 0 < Tm)
    (hEV : 0 < EV) (hEI : 0 < EI) (eTz : Tz = 1 / (1 / Tm + g * z / Tm ^ 2))
    (eexpo : expo = (EV + EI) / kb * (1 / Tz - 1 / Tm)) :
    expo = 2 * ((EV + EI) / 2 * g / (kb * Tm ^ 2)) * z := by
  subst eexpo eTz
  field_simp
  ring

/-- If both concentrations decay exponentially at the same rate q and the crystal moves at the speed vc, the total fluxes of vacancies and interstitials are equal at every depth z > 0. -/
theorem vacancy_flux_eq_interstitial_flux_at_critical_speed (z CV CI DV DI q nI nV vc : ℝ) (hz : 0 < z) (hCV : 0 < CV) (hCI : 0 < CI) (hDV : 0 < DV)
    (hDI : 0 < DI) (hq : 0 < q) (hne : CV - CI ≠ 0) (enI : nI = CI * exp ((-q) * z))
    (enV : nV = CV * exp ((-q) * z)) (evc : vc = q * (DI * CI - DV * CV) / (CV - CI)) :
    vc * nV - DV * deriv (fun z ↦ CV * exp ((-q) * z)) z = vc * nI - DI * deriv (fun z ↦ CI * exp ((-q) * z)) z := by
  subst evc enV enI
  have hder1 : HasDerivAt (fun z ↦ CV * exp ((-q) * z)) _ z :=
    ((hasDerivAt_id' _).const_mul (-q)).exp.const_mul CV
  have hder2 : HasDerivAt (fun z ↦ CI * exp ((-q) * z)) _ z :=
    ((hasDerivAt_id' _).const_mul (-q)).exp.const_mul CI
  rw [hder1.deriv, hder2.deriv]
  field_simp
  ring

end VacanciesAndSelfInterstitialsInA
